import Mathlib

/-!
# Nonanalytic Spin Susceptibility of a Clean Fermi Gas: Coefficients at Second Order

A clean paramagnetic gas of spin-1/2 fermions in one parabolic band has a short-range interaction U∫n↑n↓, treated to second order. A static field shifts the two spin energies by ∓hf; the susceptibility is −∂²(Ω/V)/∂hf², with Ω/V the grand potential per volume. kF is the Fermi wavenumber, hv is ħ times the Fermi velocity, hv·kF/2 the Fermi energy, q the wavenumber of a field modulation and t = k_BT. nu2 and nu3 are the densities of states per spin in two and three dimensions, half the free susceptibilities. The free spectral kernel at large distance r has amplitude 2α; A2 = r²α⁴ in two dimensions, A3 = r⁴α⁴ in three. For the magnetisation m = n↑ − n↓, the model free energy in two dimensions is F = ½Rm² − w|m|³ + bq·m⁴.
-/

open Real

namespace NonanalyticSpinSusceptibilityOfAClean

/-- In two dimensions at zero temperature, the susceptibility correction linear in q, with its integral inserted as −q/3, equals U²kF²q/(12π⁴(ħv)³). -/
theorem susceptibility_linear_in_q_two_dim (U kF hv q A2 : ℝ) (hU : 0 < U) (hkF : 0 < kF) (hhv : 0 < hv) (hq : 0 < q)
    (eA2 : A2 = (kF / (2 * π)) ^ 2 / (2 * π * hv) ^ 4) :
    16 * U ^ 2 / hv ^ 2 * 2 * π * A2 * (π * hv ^ 3 / 2) * q / 3 = U ^ 2 * kF ^ 2 * q / (12 * π ^ 4 * hv ^ 3) := by
  subst eA2
  field_simp
  ring

/-- Divided by the free susceptibility 2·nu2, the same correction equals (U·nu2)²q/(3π·kF). -/
theorem relative_susceptibility_linear_in_q_two_dim (U kF hv q A2 nu2 : ℝ) (hU : 0 < U) (hkF : 0 < kF) (hhv : 0 < hv) (hq : 0 < q)
    (eA2 : A2 = (kF / (2 * π)) ^ 2 / (2 * π * hv) ^ 4) (enu2 : nu2 = kF / (2 * π * hv)) :
    16 * U ^ 2 / hv ^ 2 * 2 * π * A2 * (π * hv ^ 3 / 2) * (q / 3) / (2 * nu2) = (U * nu2) ^ 2 * q / (3 * π * kF) := by
  subst enu2 eA2
  field_simp
  ring

/-- In three dimensions at zero temperature, the coefficient of the logarithm ln(2kF/q) in the relative susceptibility correction, with the radial integral contributing q²/36, equals (U·nu3)²(q/kF)²/72. -/
theorem relative_susceptibility_q_sq_log_coefficient_three_dim (U kF hv q A3 nu3 : ℝ) (hU : 0 < U) (hkF : 0 < kF) (hhv : 0 < hv) (hq : 0 < q)
    (eA3 : A3 = (kF / (2 * π)) ^ 4 / (2 * π * hv) ^ 4)
    (enu3 : nu3 = kF ^ 2 / (2 * π ^ 2 * hv)) :
    16 * U ^ 2 / hv ^ 2 * 4 * π * A3 * (π * hv ^ 3 / 2) * (q ^ 2 / 36) / (2 * nu3) = (U * nu3) ^ 2 * (q / kF) ^ 2 / 72 := by
  subst enu3 eA3
  field_simp
  ring

/-- In two dimensions at q = 0, the relative susceptibility correction from temperature, with its dimensionless integral inserted as −1/2, equals (U·nu2)²/2 times the ratio of k_BT to the Fermi energy. -/
theorem relative_susceptibility_linear_in_temperature_two_dim (U kF hv t A2 nu2 : ℝ) (hU : 0 < U) (hkF : 0 < kF) (hhv : 0 < hv) (ht : 0 < t)
    (eA2 : A2 = (kF / (2 * π)) ^ 2 / (2 * π * hv) ^ 4) (enu2 : nu2 = kF / (2 * π * hv)) :
    16 * U ^ 2 / hv ^ 2 * 2 * π * A2 * 4 * π * (π * t) ^ 3 * (hv / (2 * π * t)) ^ 2 / 2 / (2 * nu2) = (U * nu2) ^ 2 * t / (2 * (hv * kF / 2)) := by
  subst enu2 eA2
  field_simp
  ring

/-- In two dimensions at zero temperature, the magnitude of the grand potential term cubic in a uniform field, with its radial integral inserted as π(4hf/ħv)³/12, equals (U·nu2)² times the free susceptibility times hf³, divided by six Fermi energies. -/
theorem grand_potential_cubic_in_field_two_dim (U kF hv hf A2 nu2 : ℝ) (hU : 0 < U) (hkF : 0 < kF) (hhv : 0 < hv) (hhf : 0 < hf)
    (eA2 : A2 = (kF / (2 * π)) ^ 2 / (2 * π * hv) ^ 4) (enu2 : nu2 = kF / (2 * π * hv)) :
    U ^ 2 * 2 * π * A2 * (π * hv ^ 3 / 2) * π / 12 * (4 * hf / hv) ^ 3 = (U * nu2) ^ 2 * 2 * nu2 * hf ^ 3 / (6 * (hv * kF / 2)) := by
  subst enu2 eA2
  field_simp
  ring

/-- In three dimensions at zero temperature, the magnitude of the coefficient of the field logarithm in the grand potential equals (U·nu3)² times the free susceptibility times hf⁴, divided by twelve times the squared Fermi energy. -/
theorem grand_potential_quartic_log_coefficient_three_dim (U kF hv hf A3 nu3 : ℝ) (hU : 0 < U) (hkF : 0 < kF) (hhv : 0 < hv) (hhf : 0 < hf)
    (eA3 : A3 = (kF / (2 * π)) ^ 4 / (2 * π * hv) ^ 4)
    (enu3 : nu3 = kF ^ 2 / (2 * π ^ 2 * hv)) :
    U ^ 2 * 4 * π * A3 * (π * hv ^ 3 / 2) * (4 * hf / hv) ^ 4 / 24 = (U * nu3) ^ 2 * 2 * nu3 * hf ^ 4 / (12 * (hv * kF / 2) ^ 2) := by
  subst enu3 eA3
  field_simp
  ring

/-- In two dimensions, the momentum-space expression for the magnitude of the cubic field term, written with the spin splitting 2hf, equals the real-space result (U·nu2)²·2nu2·hf³/(6E_F), where E_F is the Fermi energy. -/
theorem momentum_space_cubic_term_eq_real_space_two_dim (U kF hv hf nu2 : ℝ) (hU : 0 < U) (hkF : 0 < kF) (hhv : 0 < hv) (hhf : 0 < hf)
    (enu2 : nu2 = kF / (2 * π * hv)) :
    U ^ 2 * nu2 ^ 2 * (2 * hf) ^ 3 / (24 * π * hv ^ 2) = (U * nu2) ^ 2 * 2 * nu2 * hf ^ 3 / (6 * (hv * kF / 2)) := by
  subst enu2
  field_simp
  ring

/-- For R = w²/(2bq), the model free energy F is zero at the nonzero magnetisation m = w/(2bq). -/
theorem free_energy_zero_at_finite_magnetisation_two_dim (w bq : ℝ) (hw : 0 < w) (hbq : 0 < bq) :
    w ^ 2 / (2 * bq) * (w / (2 * bq)) ^ 2 / 2 - w * (w / (2 * bq)) ^ 3 + bq * (w / (2 * bq)) ^ 4 = 0 := by
  field_simp
  ring

end NonanalyticSpinSusceptibilityOfAClean
